import Mathlib

/-!
# Kinetic and Hartree stress of a slab with two plane waves

In Hartree atomic units, a periodic cell of area As and height Ls holds Ns electrons of mean density nbs = Ns/(As·Ls) in a positive background nbs(1+cos(gs·z)); z is the normal coordinate and gs = 2π/Ls. The background deforms with the cell at fixed charge. Two subbands, built from plane waves with normal wave numbers ±gs/2, hold Ns(1±ps)/2 electrons, giving the density nbs(1+ps·cos(gs·z)).

The energy, without exchange or correlation, is taken as the sum of in-plane kinetic Tpar = πNs²(1+ps²)/(4As), normal kinetic π²Ns/(2Ls²) and electrostatic Ns²Ls(1−ps)²/(4πAs) terms. Its minimum, the relaxed energy E0, lies at ps = p0 = Ls/(Ls+π²), with electrostatic energy density u0. The electrons' Hartree energy is Ns²Ls·ps²/(4πAs); sHsum is their normal Hartree stress as a sum over the reciprocal vectors ±gs. Stress is the strain derivative of energy per cell, divided by volume, positive for tension; lx and ly are in-plane stretch factors.
-/

open Real

namespace KineticAndHartreeStressOfA

/-- For z > 0, the normal field −(4π·nbs·ps/gs)·sin(gs·z) has the z-derivative −4π·nbs·ps·cos(gs·z). This is Gauss's law for the charge density of the electrons with its mean removed. -/
theorem hartree_field_satisfies_gauss_law (Ls As Ns z ps gs nbs : ℝ) (hLs : 0 < Ls) (hAs : 0 < As) (hNs : 0 < Ns) (hz : 0 < z)
    (hps : 0 < ps) (egs : gs = 2 * π / Ls) (enbs : nbs = Ns / (As * Ls)) :
    deriv (fun z ↦ (-4) * π * (Ns / (As * Ls)) * ps * sin (2 * π / Ls * z) / (2 * π / Ls)) z = (-4) * π * nbs * ps * cos (gs * z) := by
  subst enbs egs
  have hder : HasDerivAt (fun z ↦ (-4) * π * (Ns / (As * Ls)) * ps * sin (2 * π / Ls * z) / (2 * π / Ls)) _ z :=
    (((hasDerivAt_id' _).const_mul (2 * π / Ls)).sin.const_mul ((-4) * π * (Ns / (As * Ls)) * ps)).div_const (2 * π / Ls)
  rw [hder.deriv]
  field_simp

/-- The two-term reciprocal-space sum for the normal Hartree stress, with density amplitude nbs·ps/2 in each term, equals nbs²Ls²ps²/(4π). -/
theorem normal_hartree_stress_sum_closed_form (Ls As Ns ps nbs gs sHsum : ℝ) (hLs : 0 < Ls) (hAs : 0 < As) (hNs : 0 < Ns)
    (hps : 0 < ps) (enbs : nbs = Ns / (As * Ls)) (egs : gs = 2 * π / Ls)
    (esHsum : sHsum = 2 * 2 * π * (nbs * ps / 2) ^ 2 / gs ^ 2) :
    sHsum = nbs ^ 2 * Ls ^ 2 * ps ^ 2 / (4 * π) := by
  subst esHsum egs enbs
  field_simp
  ring

/-- The derivative of the Hartree energy with respect to the height Ls at fixed As, Ns and ps, divided by the area, equals the reciprocal-space sum sHsum for the normal Hartree stress. -/
theorem hartree_stress_from_height_derivative_eq_sum (Ls As Ns ps gs nbs sHsum : ℝ) (hLs : 0 < Ls) (hAs : 0 < As) (hNs : 0 < Ns)
    (hps : 0 < ps) (egs : gs = 2 * π / Ls) (enbs : nbs = Ns / (As * Ls))
    (esHsum : sHsum = 2 * 2 * π * (nbs * ps / 2) ^ 2 / gs ^ 2) :
    deriv (fun Ls ↦ Ns ^ 2 * Ls * ps ^ 2 / (4 * π * As)) Ls / As = sHsum := by
  subst esHsum enbs egs
  have hder : HasDerivAt (fun Ls ↦ Ns ^ 2 * Ls * ps ^ 2 / (4 * π * As)) _ Ls :=
    (((hasDerivAt_id' _).const_mul (Ns ^ 2)).mul_const (ps ^ 2)).div_const (4 * π * As)
  rw [hder.deriv]
  field_simp
  ring

/-- The in-plane Hartree stress, taken as the derivative of the Hartree energy with respect to the area As at fixed Ls, Ns and ps, divided by the height, equals minus the normal Hartree stress sHsum. -/
theorem in_plane_hartree_stress_eq_neg_normal_stress (Ls As Ns ps gs nbs sHsum : ℝ) (hLs : 0 < Ls) (hAs : 0 < As) (hNs : 0 < Ns)
    (hps : 0 < ps) (egs : gs = 2 * π / Ls) (enbs : nbs = Ns / (As * Ls))
    (esHsum : sHsum = 2 * 2 * π * (nbs * ps / 2) ^ 2 / gs ^ 2) :
    deriv (fun As ↦ Ns ^ 2 * Ls * ps ^ 2 / (4 * π * As)) As / Ls = -sHsum := by
  subst esHsum enbs egs
  have hder : HasDerivAt (fun As ↦ Ns ^ 2 * Ls * ps ^ 2 / (4 * π * As)) _ As :=
    (hasDerivAt_const _ (Ns ^ 2 * Ls * ps ^ 2)).fun_div ((hasDerivAt_id' _).const_mul (4 * π)) (by positivity)
  rw [hder.deriv]
  field_simp
  ring

/-- After an in-plane stretch, the kinetic energy (Tpar/2)(1/lx² + 1/ly²) of the Fermi discs deformed into ellipses exceeds the value Tpar/(lx·ly) for circles of equal area by (Tpar/2)(1/lx − 1/ly)². -/
theorem kinetic_energy_drop_on_refilling_fermi_discs (As Ns lx ly ps Tpar : ℝ) (hAs : 0 < As) (hNs : 0 < Ns) (hlx : 0 < lx) (hly : 0 < ly)
    (hps : 0 < ps) (eTpar : Tpar = π * Ns ^ 2 * (1 + ps ^ 2) / (4 * As)) :
    Tpar / 2 * (1 / lx ^ 2 + 1 / ly ^ 2) - Tpar / (lx * ly) = Tpar / 2 * (1 / lx - 1 / ly) ^ 2 := by
  subst eTpar
  ring

/-- At ps = p0, the in-plane kinetic, normal kinetic and electrostatic energies add up to E0 = πNs²(1 + p0)/(4As) + π²Ns/(2Ls²). -/
theorem relaxed_energy_closed_form (Ls As Ns p0 E0 : ℝ) (hLs : 0 < Ls) (hAs : 0 < As) (hNs : 0 < Ns)
    (ep0 : p0 = Ls / (Ls + π ^ 2))
    (eE0 : E0 = π * Ns ^ 2 * (1 + p0) / (4 * As) + π ^ 2 * Ns / (2 * Ls ^ 2)) :
    π * Ns ^ 2 * (1 + p0 ^ 2) / (4 * As) + π ^ 2 * Ns / (2 * Ls ^ 2) + Ns ^ 2 * Ls * (1 - p0) ^ 2 / (4 * π * As) = E0 := by
  subst eE0 ep0
  field_simp
  ring

/-- At ps = p0, the electrostatic energy divided by the cell volume As·Ls equals u0 = (π/4)·nbs²·Ls·p0(1 − p0). -/
theorem relaxed_electrostatic_energy_density (Ls As Ns p0 nbs u0 : ℝ) (hLs : 0 < Ls) (hAs : 0 < As) (hNs : 0 < Ns)
    (ep0 : p0 = Ls / (Ls + π ^ 2)) (enbs : nbs = Ns / (As * Ls))
    (eu0 : u0 = π * nbs ^ 2 * Ls * p0 * (1 - p0) / 4) :
    Ns ^ 2 * Ls * (1 - p0) ^ 2 / (4 * π * As) / (As * Ls) = u0 := by
  subst eu0 enbs ep0
  field_simp
  ring

/-- The relaxed density modulation p0 = Ls/(Ls + π²) satisfies Ls·dp0/dLs = p0(1 − p0). -/
theorem height_derivative_of_relaxed_modulation (Ls p0 : ℝ) (hLs : 0 < Ls) (ep0 : p0 = Ls / (Ls + π ^ 2)) :
    Ls * deriv (fun Ls ↦ Ls / (Ls + π ^ 2)) Ls = p0 * (1 - p0) := by
  subst ep0
  have hder : HasDerivAt (fun Ls ↦ Ls / (Ls + π ^ 2)) _ Ls :=
    (hasDerivAt_id' _).fun_div ((hasDerivAt_id' _).add_const (π ^ 2)) (by positivity)
  rw [hder.deriv]
  field_simp

/-- The derivative of the relaxed energy with respect to the height Ls, at fixed As and Ns and with p0 following Ls, divided by the area, equals −π²·nbs/Ls² + u0. These two terms are the normal kinetic and electrostatic stresses at fixed modulation p0. -/
theorem normal_stress_from_relaxed_energy (Ls As Ns nbs p0 u0 : ℝ) (hLs : 0 < Ls) (hAs : 0 < As) (hNs : 0 < Ns)
    (enbs : nbs = Ns / (As * Ls)) (ep0 : p0 = Ls / (Ls + π ^ 2))
    (eu0 : u0 = π * nbs ^ 2 * Ls * p0 * (1 - p0) / 4) :
    deriv (fun Ls ↦ π * Ns ^ 2 * (1 + Ls / (Ls + π ^ 2)) / (4 * As) + π ^ 2 * Ns / (2 * Ls ^ 2)) Ls / As = (-π ^ 2) * nbs / Ls ^ 2 + u0 := by
  subst eu0 ep0 enbs
  have hder : HasDerivAt (fun Ls ↦ π * Ns ^ 2 * (1 + Ls / (Ls + π ^ 2)) / (4 * As) + π ^ 2 * Ns / (2 * Ls ^ 2)) _ Ls :=
    (((((hasDerivAt_id' _).fun_div ((hasDerivAt_id' _).add_const (π ^ 2)) (by positivity)).const_add 1).const_mul (π * Ns ^ 2)).div_const (4 * As)).fun_add ((hasDerivAt_const _ (π ^ 2 * Ns)).fun_div (((hasDerivAt_id' _).fun_pow 2).const_mul 2) (by positivity))
  rw [hder.deriv]
  field_simp
  ring

end KineticAndHartreeStressOfA
